import Mathlib

/-!
# Restricted and unrestricted Hartree–Fock energies of a two-electron bond

Two electrons occupy a bond with equivalent ends. Real orthonormal orbitals g (even) and u (odd) have one-electron energies hg, hu, Coulomb integrals Jgg, Juu, Jgu and exchange integral Kgu, all assumed positive where they appear. Ex is the energy of the determinant with orbitals cosθ·g ± sinθ·u for spin up and down, where x = cos²θ; its coefficients of x and x² are −2·Ngen and Dgen. The closed shell g² has orbital energies eg, eu, and ETgen is the triplet energy. The energy expressions are taken as given.

In the Pariser–Parr–Pople (PPP) model of ethylene's π bond (zero differential overlap), −ts is the hopping matrix element, Us and Vs are the on-site and intersite repulsions, and the site energy is chosen as −Vs/2. There all three Coulomb integrals equal Juv = (Us + Vs)/2, and the exchange integral, written Ks or Kuv, is (Us − Vs)/2.
-/

open Real

namespace RestrictedAndUnrestrictedHartreeFockEnergies

/-- In the PPP model, the restricted energy Ks − 2·ts minus the expression −ts²/Ks, which is the unrestricted energy when ts < Ks, equals (Ks − ts)²/Ks. -/
theorem restricted_minus_unrestricted_energy (ts Ks : ℝ) (hts : 0 < ts) (hKs : 0 < Ks) :
    Ks - 2 * ts - (-ts ^ 2) / Ks = (Ks - ts) ^ 2 / Ks := by
  field_simp
  ring

/-- Collected in powers of x = cos²θ, the energy of the determinant is Ex = 2·hu + Juu − 2·Ngen·x + Dgen·x². -/
theorem determinant_energy_quadratic_in_cos_sq (hg hu Jgg Juu Jgu Kgu x Dgen Ex Ngen : ℝ) (hhg : 0 < hg) (hhu : 0 < hu) (hJgg : 0 < Jgg)
    (hJuu : 0 < Juu) (hJgu : 0 < Jgu) (hKgu : 0 < Kgu)
    (eDgen : Dgen = Jgg + Juu - 2 * Jgu + 4 * Kgu)
    (eEx : Ex = 2 * x * hg + 2 * (1 - x) * hu + x ^ 2 * Jgg + (1 - x) ^ 2 * Juu + 2 * x * (1 - x) * (Jgu - 2 * Kgu))
    (eNgen : Ngen = hu - hg + Juu - Jgu + 2 * Kgu) :
    Ex = 2 * hu + Juu - 2 * Ngen * x + Dgen * x ^ 2 := by
  subst eNgen eEx eDgen
  ring

/-- The energy of the closed shell g² (x = 1) minus that of the closed shell u² (x = 0) equals Dgen − 2·Ngen. -/
theorem closed_shell_energy_difference (hg hu Jgg Juu Jgu Kgu Dgen Ngen : ℝ) (hhg : 0 < hg) (hhu : 0 < hu) (hJgg : 0 < Jgg)
    (hJuu : 0 < Juu) (hJgu : 0 < Jgu) (hKgu : 0 < Kgu)
    (eDgen : Dgen = Jgg + Juu - 2 * Jgu + 4 * Kgu)
    (eNgen : Ngen = hu - hg + Juu - Jgu + 2 * Kgu) :
    2 * 1 * hg + 2 * (1 - 1) * hu + 1 ^ 2 * Jgg + (1 - 1) ^ 2 * Juu + 2 * 1 * (1 - 1) * (Jgu - 2 * Kgu) - (2 * 0 * hg + 2 * (1 - 0) * hu + 0 ^ 2 * Jgg + (1 - 0) ^ 2 * Juu + 2 * 0 * (1 - 0) * (Jgu - 2 * Kgu)) = Dgen - 2 * Ngen := by
  subst eNgen eDgen
  ring

/-- The difference Ngen − Dgen equals the orbital energy gap eu − eg minus the Coulomb integral Jgu and the exchange integral Kgu. -/
theorem n_minus_d_eq_orbital_gap_minus_coulomb_and_exchange (hg hu Jgg Juu Jgu Kgu Dgen Ngen eg eu : ℝ) (hhg : 0 < hg) (hhu : 0 < hu)
    (hJgg : 0 < Jgg) (hJuu : 0 < Juu) (hJgu : 0 < Jgu) (hKgu : 0 < Kgu)
    (eDgen : Dgen = Jgg + Juu - 2 * Jgu + 4 * Kgu)
    (eNgen : Ngen = hu - hg + Juu - Jgu + 2 * Kgu) (eeg : eg = hg + Jgg)
    (eeu : eu = hu + 2 * Jgu - Kgu) :
    Ngen - Dgen = eu - eg - Jgu - Kgu := by
  subst eeu eeg eNgen eDgen
  ring

/-- The triplet energy minus the energy 2·hg + Jgg of the closed shell g² equals the orbital energy gap eu − eg minus the Coulomb integral Jgu. -/
theorem triplet_excitation_eq_orbital_gap_minus_coulomb (hg hu Jgg Jgu Kgu ETgen eg eu : ℝ) (hhg : 0 < hg) (hhu : 0 < hu) (hJgg : 0 < Jgg)
    (hJgu : 0 < Jgu) (hKgu : 0 < Kgu) (eETgen : ETgen = hg + hu + Jgu - Kgu)
    (eeg : eg = hg + Jgg) (eeu : eu = hu + 2 * Jgu - Kgu) :
    ETgen - (2 * hg + Jgg) = eu - eg - Jgu := by
  subst eeu eeg eETgen
  ring

/-- In the PPP model, the orbital energy of u minus that of g, both taken for the closed shell g², equals 2·ts + Vs. -/
theorem ppp_orbital_energy_gap (ts Us Vs Juv Kuv : ℝ) (hts : 0 < ts) (hUs : 0 < Us) (hVs : 0 < Vs)
    (eJuv : Juv = (Us + Vs) / 2) (eKuv : Kuv = (Us - Vs) / 2) :
    (-Vs) / 2 + ts + 2 * Juv - Kuv - ((-Vs) / 2 - ts + Juv) = 2 * ts + Vs := by
  subst eKuv eJuv
  ring

end RestrictedAndUnrestrictedHartreeFockEnergies
